import Mathlib

/-!
# Bloch equations for a two-level centre driven at constant Rabi frequency

A two-level centre is driven by nearly resonant light. In the rotating-wave approximation and without relaxation, its Bloch vector (u, v, w) obeys

du/dt = −De·v, dv/dt = De·u + Om·w, dw/dt = −Om·v.

Here u and v are the in-phase and quadrature components of the dipole, w is the inversion (−1 in the ground state), and t is time. De = ω₀ − ω is the detuning, the transition angular frequency minus that of the light. Om = dℰ/ħ is the Rabi frequency for transition dipole d and field envelope ℰ, taken constant here. With W = √(Om² + De²), the theorems concern the functions

u = Om·De·(1 − cos Wt)/W²,
v = −Om·sin(Wt)/W,
w = −1 + Om²·(1 − cos Wt)/W²,

which describe a centre starting in the ground state at t = 0. Om, De and t are assumed positive.
-/

open Real

namespace BlochEquationsForATwoLevel

/-- At constant Rabi frequency, the time derivative of the in-phase component u equals −De times the quadrature component v. -/
theorem in_phase_component_satisfies_bloch_equation (Om De t : ℝ) (hOm : 0 < Om) (hDe : 0 < De) (ht : 0 < t) :
    deriv (fun t ↦ Om * De * (1 - cos (√(Om ^ 2 + De ^ 2) * t)) / (Om ^ 2 + De ^ 2)) t = (-De) * ((-Om) * sin (√(Om ^ 2 + De ^ 2) * t) / √(Om ^ 2 + De ^ 2)) := by
  have hder : HasDerivAt (fun t ↦ Om * De * (1 - cos (√(Om ^ 2 + De ^ 2) * t)) / (Om ^ 2 + De ^ 2)) _ t :=
    ((((hasDerivAt_id' _).const_mul (√(Om ^ 2 + De ^ 2))).cos.const_sub 1).const_mul (Om * De)).div_const (Om ^ 2 + De ^ 2)
  rw [hder.deriv]
  grind

/-- At constant Rabi frequency, the time derivative of the quadrature component v equals De times the in-phase component u plus Om times the inversion w. -/
theorem quadrature_component_satisfies_bloch_equation (Om De t : ℝ) (hOm : 0 < Om) (hDe : 0 < De) (ht : 0 < t) :
    deriv (fun t ↦ (-Om) * sin (√(Om ^ 2 + De ^ 2) * t) / √(Om ^ 2 + De ^ 2)) t = De * Om * De * (1 - cos (√(Om ^ 2 + De ^ 2) * t)) / (Om ^ 2 + De ^ 2) + Om * ((-1) + Om ^ 2 * (1 - cos (√(Om ^ 2 + De ^ 2) * t)) / (Om ^ 2 + De ^ 2)) := by
  have hder : HasDerivAt (fun t ↦ (-Om) * sin (√(Om ^ 2 + De ^ 2) * t) / √(Om ^ 2 + De ^ 2)) _ t :=
    (((hasDerivAt_id' _).const_mul (√(Om ^ 2 + De ^ 2))).sin.const_mul (-Om)).div_const (√(Om ^ 2 + De ^ 2))
  rw [hder.deriv]
  field_simp
  ring

/-- At constant Rabi frequency, the time derivative of the inversion w equals −Om times the quadrature component v. -/
theorem inversion_satisfies_bloch_equation (Om De t : ℝ) (hOm : 0 < Om) (hDe : 0 < De) (ht : 0 < t) :
    deriv (fun t ↦ (-1) + Om ^ 2 * (1 - cos (√(Om ^ 2 + De ^ 2) * t)) / (Om ^ 2 + De ^ 2)) t = (-Om) * ((-Om) * sin (√(Om ^ 2 + De ^ 2) * t) / √(Om ^ 2 + De ^ 2)) := by
  have hder : HasDerivAt (fun t ↦ (-1) + Om ^ 2 * (1 - cos (√(Om ^ 2 + De ^ 2) * t)) / (Om ^ 2 + De ^ 2)) _ t :=
    (((((hasDerivAt_id' _).const_mul (√(Om ^ 2 + De ^ 2))).cos.const_sub 1).const_mul (Om ^ 2)).div_const (Om ^ 2 + De ^ 2)).const_add (-1)
  rw [hder.deriv]
  grind

end BlochEquationsForATwoLevel
